import Mathlib

/-!
# Cluster size and gelation of trifunctional silanes: algebraic steps

Silanetriols RSi(OH)₃ condense into a monolayer. p is the fraction of their groups linked to another silane; bonds to the substrate do not count. Assume a large population of identical silanes, no loops and random pairing of linked groups. The weight-average cluster size is then 1 + 3p/(1 − κ) for κ < 1, where 3p is the mean number of links per silane and κ the mean number of onward links of a silane reached through a link. Independent groups give κ = 2p. If every silane has one substrate anchor and its other two groups link independently, the clusters are chains and κ = 3p/2. For independent groups, the probability that the branch of silanes behind a group is finite solves x = 1 − p + px², with x the unknown.
-/

open Real

namespace ClusterSizeAndGelationOfTrifunctional

/-- For p > 0 and p ≠ 1/2, the expression 1 + 3p/(1 − 2p) equals (1 + p)/(1 − 2p). For p < 1/2 this is the weight-average cluster size of silanes with independent groups. -/
theorem weight_average_size_closed_form (p : ℝ) (hp : 0 < p) (hne : 1 - 2 * p ≠ 0) :
    1 + 3 * p / (1 - 2 * p) = (1 + p) / (1 - 2 * p) := by
  grind

/-- For p > 0 and x > 0, the difference 1 − p + px² − x between the two sides of the equation for the probability of a finite branch factors as (x − 1)(px − (1 − p)). -/
theorem finite_branch_equation_factorization (p x : ℝ) (hp : 0 < p) (hx : 0 < x) :
    1 - p + p * x ^ 2 - x = (x - 1) * (p * x - (1 - p)) := by
  ring

/-- For p > 0 and p ≠ 2/3, the expression 1 + 3p/(1 − 3p/2) equals (2 + 3p)/(2 − 3p). For p < 2/3 this is the weight-average size of the chains formed when every silane has one anchor and its other two groups link independently. -/
theorem chain_weight_average_size_closed_form (p : ℝ) (hp : 0 < p) (hne : 1 - 3 * p / 2 ≠ 0) (hne1 : 2 - 3 * p ≠ 0) :
    1 + 3 * p / (1 - 3 * p / 2) = (2 + 3 * p) / (2 - 3 * p) := by
  field_simp
  ring

end ClusterSizeAndGelationOfTrifunctional
